import Mathlib

/-!
# Kuwabara flow around a filter fibre: wall conditions and the Kuwabara factor

A Newtonian, incompressible fluid flows steadily and without inertia across parallel cylindrical fibres of radius a, with no slip at their surfaces. The symbol al is the mat's solid fraction α, assumed positive. In Kuwabara's model each fibre lies on the axis of a cell of radius a/√α. On the cell boundary the vorticity vanishes and the radial velocity is that of a uniform stream of speed U.

In polar coordinates r, θ about the fibre axis, the stream function is ψ = U a f(x) sin θ/(2Ku), where x = r/a, so x = 1 is the fibre surface. The radial profile is

f(x) = 2x ln x − (1 − α)x + (1 − α/2)/x − αx³/2,

and the Kuwabara factor is

Ku = −(ln α)/2 − 3/4 + α − α²/4.

In the theorems, log is the natural logarithm.
-/

open Real

namespace KuwabaraFlowAroundAFilterFibre

/-- The radial profile f of the stream function is zero at the fibre surface x = 1, which is the condition that no fluid crosses the wall. -/
theorem radial_profile_vanishes_at_fibre_surface (al : ℝ) (hal : 0 < al) :
    2 * 1 * log 1 - (1 - al) * 1 + (1 - al / 2) / 1 - al * 1 ^ 3 / 2 = 0 := by
  simp
  ring

/-- The derivative of the radial profile f with respect to x is zero at the fibre surface x = 1, which is the no-slip condition. -/
theorem radial_profile_derivative_vanishes_at_fibre_surface (al : ℝ) (hal : 0 < al) :
    deriv (fun x ↦ 2 * x * log x - (1 - al) * x + (1 - al / 2) / x - al * x ^ 3 / 2) 1 = 0 := by
  have hder : HasDerivAt (fun x ↦ 2 * x * log x - (1 - al) * x + (1 - al / 2) / x - al * x ^ 3 / 2) _ 1 :=
    (((((hasDerivAt_id' _).const_mul 2).fun_mul ((hasDerivAt_id' _).log (by positivity))).fun_sub ((hasDerivAt_id' _).const_mul (1 - al))).fun_add ((hasDerivAt_const _ (1 - al / 2)).fun_div (hasDerivAt_id' _) (by positivity))).fun_sub ((((hasDerivAt_id' _).fun_pow 3).const_mul al).div_const 2)
  rw [hder.deriv]
  simp
  ring

/-- For a positive solid fraction α, the derivative of the Kuwabara factor with respect to α is −(1 − α)²/(2α). -/
theorem kuwabara_factor_derivative_wrt_solid_fraction (al : ℝ) (hal : 0 < al) :
    deriv (fun al ↦ (-log al) / 2 - 3 / 4 + al - al ^ 2 / 4) al = (-(1 - al) ^ 2) / (2 * al) := by
  have hder : HasDerivAt (fun al ↦ (-log al) / 2 - 3 / 4 + al - al ^ 2 / 4) _ al :=
    (((((hasDerivAt_id' _).log (by positivity)).fun_neg.div_const 2).sub_const (3 / 4)).fun_add (hasDerivAt_id' _)).fun_sub (((hasDerivAt_id' _).fun_pow 2).div_const 4)
  rw [hder.deriv]
  field_simp
  ring

end KuwabaraFlowAroundAFilterFibre
